import Mathlib

/-!
# Silicon oxide growth by oxygen molecules and atoms in parallel

A planar oxide of thickness x grows on silicon at constant temperature from O₂ molecules (index m) and O atoms (index a), equilibrated in an ideal gas. Each species dissolves by Henry's law, diffuses quasi-steadily without interconversion, and reacts at the interface with first-order kinetics. The resulting growth rates, taken as given, are Rmsym = Bm/(Am+2x) and Rasym = Ba/(Aa+2x), with sum Rsum.

The lengths Am and Aa are twice each species' diffusivity divided by its interface rate constant. The parabolic rate constants are Bm = bm·p and Ba = ba·√p, where p is the O₂ partial pressure divided by a reference pressure, and bm, ba depend only on temperature. Also Dsym = Am−Aa, Ssym = Bm+Ba and wsym = Bm(Aa+2x)+Ba(Am+2x). The thickness grown from zero in time tt by atoms alone is xat.
-/

open Real

namespace SiliconOxideGrowthByOxygenMolecules

/-- At fixed pressure, the derivative of the total growth rate with respect to the thickness x is −2[Rmsym/(Am + 2x) + Rasym/(Aa + 2x)]. -/
theorem growth_rate_derivative_in_thickness (x p Am Aa bm ba Rasym Rmsym : ℝ) (hx : 0 < x) (hp : 0 < p) (hAm : 0 < Am) (hAa : 0 < Aa)
    (hbm : 0 < bm) (hba : 0 < ba) (eRasym : Rasym = ba * √p / (Aa + 2 * x))
    (eRmsym : Rmsym = bm * p / (Am + 2 * x)) :
    deriv (fun x ↦ bm * p / (Am + 2 * x) + ba * √p / (Aa + 2 * x)) x = (-2) * (Rmsym / (Am + 2 * x) + Rasym / (Aa + 2 * x)) := by
  subst eRmsym eRasym
  have hder : HasDerivAt (fun x ↦ bm * p / (Am + 2 * x) + ba * √p / (Aa + 2 * x)) _ x :=
    ((hasDerivAt_const _ (bm * p)).fun_div (((hasDerivAt_id' _).const_mul 2).const_add Am) (by positivity)).fun_add ((hasDerivAt_const _ (ba * √p)).fun_div (((hasDerivAt_id' _).const_mul 2).const_add Aa) (by positivity))
  rw [hder.deriv]
  field_simp
  ring

/-- The reciprocal of the sum of the two linear-parabolic rates is 1/Rsum = [wsym + (Bm − Ba)·Dsym − Bm·Ba·Dsym²/wsym]/Ssym². -/
theorem reciprocal_of_total_growth_rate (x Am Aa Bm Ba Dsym Rsum Ssym wsym : ℝ) (hx : 0 < x) (hAm : 0 < Am) (hAa : 0 < Aa)
    (hBm : 0 < Bm) (hBa : 0 < Ba) (eDsym : Dsym = Am - Aa)
    (eRsum : Rsum = Bm / (Am + 2 * x) + Ba / (Aa + 2 * x)) (eSsym : Ssym = Bm + Ba)
    (ewsym : wsym = Bm * (Aa + 2 * x) + Ba * (Am + 2 * x)) :
    1 / Rsum = (wsym + (Bm - Ba) * Dsym - Bm * Ba * Dsym ^ 2 / wsym) / Ssym ^ 2 := by
  subst ewsym eSsym eRsum eDsym
  field_simp
  ring

/-- At fixed pressure and positive time tt, the thickness xat = (√(Aa² + 4·ba·√p·tt) − Aa)/2 has a time derivative equal to the growth rate due to atoms alone, ba·√p/(Aa + 2·xat). -/
theorem atomic_channel_thickness_satisfies_linear_parabolic_law (p Aa ba tt xat : ℝ) (hp : 0 < p) (hAa : 0 < Aa) (hba : 0 < ba) (htt : 0 < tt)
    (hne : Aa + 2 * xat ≠ 0) (exat : xat = (√(Aa ^ 2 + 4 * ba * √p * tt) - Aa) / 2) :
    deriv (fun tt ↦ (√(Aa ^ 2 + 4 * ba * √p * tt) - Aa) / 2) tt = ba * √p / (Aa + 2 * xat) := by
  subst exat
  have hder : HasDerivAt (fun tt ↦ (√(Aa ^ 2 + 4 * ba * √p * tt) - Aa) / 2) _ tt :=
    (((((hasDerivAt_id' _).const_mul (4 * ba * √p)).const_add (Aa ^ 2)).sqrt (by positivity)).sub_const Aa).div_const 2
  rw [hder.deriv]
  ring

end SiliconOxideGrowthByOxygenMolecules
